import Mathlib

/-!
# Raman depolarization ratio of H₂: identities for the mean and anisotropy of the polarizability derivative

Light travelling along X and polarized along Z crosses H₂ gas, and the whole v = 0 → 1 Raman band is collected along Y. Let α be the derivative of the polarizability volume, a real symmetric tensor, with respect to bond length. Its mean is a = αᵢᵢ/3 and its anisotropy is γ² = (3/2)(αᵢⱼ − aδᵢⱼ)(αᵢⱼ − aδᵢⱼ), summing over repeated indices. For incoherent scattering by uniformly oriented molecules, the depolarization ratio of X-polarized to Z-polarized intensity is ρ = 3γ²/(45a² + 4γ²), taken here as a premise.

The symbols p1, p2, p3 are the principal values of α, assumed positive. For an axial tensor, p1 is α⊥, across the bond (occurring twice), and p3 is α∥, along it. Both am and aa denote a; gsq is γ², and gg is γ itself.
-/

open Real

namespace RamanDepolarizationRatioOfHIdentities

/-- For positive principal values of the polarizability derivative, with mean a and anisotropy γ², the sum of their squares equals 3a² + 2γ²/3. -/
theorem sum_sq_principal_values_eq_mean_and_anisotropy_terms (p1 p2 p3 am gsq : ℝ) (hp1 : 0 < p1) (hp2 : 0 < p2) (hp3 : 0 < p3)
    (eam : am = (p1 + p2 + p3) / 3)
    (egsq : gsq = 3 * ((p1 - am) ^ 2 + (p2 - am) ^ 2 + (p3 - am) ^ 2) / 2) :
    p1 ^ 2 + p2 ^ 2 + p3 ^ 2 = 3 * am ^ 2 + 2 * gsq / 3 := by
  subst egsq eam
  ring

/-- For positive a and γ, the difference between 3/4 and the depolarization ratio 3γ²/(45a² + 4γ²) equals 135a²/[4(45a² + 4γ²)]. -/
theorem three_quarters_sub_depolarization_ratio (aa gg : ℝ) (haa : 0 < aa) (hgg : 0 < gg) :
    3 / 4 - 3 * gg ^ 2 / (45 * aa ^ 2 + 4 * gg ^ 2) = 135 * aa ^ 2 / (4 * (45 * aa ^ 2 + 4 * gg ^ 2)) := by
  field_simp
  ring

/-- For an axial tensor with positive principal values α⊥, α⊥ and α∥, the anisotropy γ² equals (α∥ − α⊥)². -/
theorem axial_anisotropy_eq_sq_parallel_sub_perpendicular (p1 p3 : ℝ) (hp1 : 0 < p1) (hp3 : 0 < p3) :
    3 * ((p1 - (p1 + p1 + p3) / 3) ^ 2 + (p1 - (p1 + p1 + p3) / 3) ^ 2 + (p3 - (p1 + p1 + p3) / 3) ^ 2) / 2 = (p3 - p1) ^ 2 := by
  ring

end RamanDepolarizationRatioOfHIdentities
